import Mathlib

/-!
# The Simon–Lieb boundary sum of radius 2 for the square-lattice Ising model

Ising spins on a square lattice have nearest-neighbour coupling J > 0 in zero field; t = tanh(J/k_BT) and u = t². The Simon–Lieb boundary sum S2 adds the correlations between the centre of a 3×3 block and the twelve adjacent outside sites, keeping only bonds touching the block. Summing out boundary and corner spins leaves the centre and a ring of four edge spins e₁,…,e₄ with ring weight W = ∏(1+ueᵢeᵢ₊₁). The unweighted means of W, We₁e₂, We₁e₃ and We₁e₂e₃e₄ over the 16 ring states are c0, c1, c2 and c4. The centre spin, fixed at +1, contributes F = ∏(1+teᵢ); Q and P are the means of WF and WFe₁. The centre–edge correlation is P/Q, and the centre–corner correlation is 2t/(1+t²) times that. The spin sums are taken as given; the theorems verify the remaining algebra.
-/

open Real

namespace TheSimonLiebBoundarySumOf

/-- With c0 = 1 + u⁴, c1 = u + u³, c2 = c4 = 2u² and u = t², the expansion c0 + t²(4c1 + 2c2) + t⁴c4 of the mean of WF equals Q = 1 + 4t⁴ + 4t⁶ + 7t⁸. -/
theorem ring_partition_sum_polynomial (t Q u c0 c1 c2 c4 : ℝ) (ht : 0 < t) (eQ : Q = 1 + 4 * t ^ 4 + 4 * t ^ 6 + 7 * t ^ 8)
    (eu : u = t ^ 2) (ec0 : c0 = 1 + u ^ 4) (ec1 : c1 = u + u ^ 3) (ec2 : c2 = 2 * u ^ 2)
    (ec4 : c4 = 2 * u ^ 2) :
    c0 + t ^ 2 * (4 * c1 + 2 * c2) + t ^ 4 * c4 = Q := by
  subst ec4 ec2 ec1 ec0 eu eQ
  ring

/-- With the same ring means, the expansion t(c0 + 2c1 + c2) + t³(2c1 + c2 + c4) of the mean of WFe₁, the numerator of the centre–edge correlation, equals P = t(1 + t²)²(1 + 3t⁴). -/
theorem centre_edge_correlation_numerator_factorization (t P u c0 c1 c2 c4 : ℝ) (ht : 0 < t) (eP : P = t * (1 + t ^ 2) ^ 2 * (1 + 3 * t ^ 4))
    (eu : u = t ^ 2) (ec0 : c0 = 1 + u ^ 4) (ec1 : c1 = u + u ^ 3) (ec2 : c2 = 2 * u ^ 2)
    (ec4 : c4 = 2 * u ^ 2) :
    t * (c0 + 2 * c1 + c2) + t ^ 3 * (2 * c1 + c2 + c4) = P := by
  subst ec4 ec2 ec1 ec0 eu eP
  ring

/-- For t > 0 and these polynomials P and Q, t times the sum of four centre–edge correlations P/Q and eight centre–corner correlations (2t/(1 + t²))·P/Q equals S2 = 4t²(1 + t²)(1 + 3t⁴)(1 + 4t + t²)/Q. -/
theorem radius_two_boundary_sum_closed_form (t P Q S2 : ℝ) (ht : 0 < t) (eP : P = t * (1 + t ^ 2) ^ 2 * (1 + 3 * t ^ 4))
    (eQ : Q = 1 + 4 * t ^ 4 + 4 * t ^ 6 + 7 * t ^ 8)
    (eS2 : S2 = 4 * t ^ 2 * (1 + t ^ 2) * (1 + 3 * t ^ 4) * (1 + 4 * t + t ^ 2) / Q) :
    t * (4 * P / Q + 8 * (2 * t / (1 + t ^ 2)) * P / Q) = S2 := by
  subst eS2 eQ eP
  field_simp
  ring

end TheSimonLiebBoundarySumOf
